import Mathlib

/-!
# Hydrogen coverage in growth from silanes and the pressure shift of the half-coverage temperature

A silane molecule with n hydrogen atoms reacts at two free surface sites and leaves all its hydrogen on the surface. The hydrogen desorbs as H₂, at first order in the coverage. The steady fraction of occupied sites is thf. The parameter a is nS₀F/(kN_s), with flux F, site density N_s, bare-surface reaction probability S₀ = s·exp(−E_a/k_BT) and desorption rate constant k = ν·exp(−E_d/k_BT), which counts atoms.

Tm is the surface temperature T at which half the sites are occupied, and pp is the silane pressure. Dlt is (E_d − E_a)/k_B, an energy difference expressed as a temperature. C is the pressure 2νN_s√(2πmk_BT_g)/(ns), with molecular mass m and a gas temperature T_g that is held fixed.
-/

open Real

namespace HydrogenCoverageInGrowthFromSilanes

/-- The coverage thf = (1 + 2a − √(1 + 4a))/(2a) satisfies the steady-state hydrogen balance a(1 − thf)² = thf. -/
theorem steady_coverage_satisfies_hydrogen_balance (a thf : ℝ) (ha : 0 < a) (ethf : thf = (1 + 2 * a - √(1 + 4 * a)) / (2 * a)) :
    a * (1 - thf) ^ 2 = thf := by
  subst ethf
  grind

/-- For the half-coverage temperature Tm = Dlt/ln(C/pp), the pressure times the derivative of this temperature with respect to pressure equals Tm²/Dlt. -/
theorem pressure_shift_of_half_coverage_temperature (Dlt C pp Tm : ℝ) (hDlt : 0 < Dlt) (hC : 0 < C) (hpp : 0 < pp) (hne : log (C / pp) ≠ 0)
    (eTm : Tm = Dlt / log (C / pp)) :
    pp * deriv (fun pp ↦ Dlt / log (C / pp)) pp = Tm ^ 2 / Dlt := by
  subst eTm
  have hder : HasDerivAt (fun pp ↦ Dlt / log (C / pp)) _ pp :=
    (hasDerivAt_const _ Dlt).fun_div (((hasDerivAt_const _ C).fun_div (hasDerivAt_id' _) (by positivity)).log (by positivity)) hne
  rw [hder.deriv]
  field_simp
  ring

end HydrogenCoverageInGrowthFromSilanes
